import Mathlib

/-!
# Water exchange between a die attach film and a solder mask on a temperature ramp

A die attach film and a solder mask form a sealed stack at uniform, linearly rising temperature. Each layer is one cell with its own vapour pressure, and the dissolved water concentration is solubility times pressure. Both layers have the same constant diffusion time τ = h²/D (thickness h, diffusivity D), so water is exchanged with rate constant λ = 2/τ. The solubilities fall exponentially in time, the film's faster than the mask's, and the ramp rate is chosen so that the two decay rates differ by exactly λ. The pressures are equal at the start.

s = λt is the dimensionless time. r is the initial ratio of thickness times solubility, mask over film. X is the film's share of the total water at s, given by the closed formula. The share the film would hold at equal pressures is 1/(1 + r·exp s).
-/

open Real

namespace WaterExchangeBetweenADieAttach

/-- For s > 0, the closed formula for the film's share of the water has the derivative 1/(1 + r·exp s) − X with respect to s. This is the share the film would hold at equal pressures minus the share it does hold. -/
theorem film_water_share_satisfies_exchange_equation (s r X : ℝ) (hs : 0 < s) (hr : 0 < r)
    (eX : X = exp (-s) * (1 / (1 + r) + log ((1 + r * exp s) / (1 + r)) / r)) :
    deriv (fun s ↦ exp (-s) * (1 / (1 + r) + log ((1 + r * exp s) / (1 + r)) / r)) s = 1 / (1 + r * exp s) - X := by
  subst eX
  have hder : HasDerivAt (fun s ↦ exp (-s) * (1 / (1 + r) + log ((1 + r * exp s) / (1 + r)) / r)) _ s :=
    (hasDerivAt_id' _).fun_neg.exp.fun_mul (((((((hasDerivAt_id' _).exp.const_mul r).const_add 1).div_const (1 + r)).log (by positivity)).div_const r).const_add (1 / (1 + r)))
  rw [hder.deriv]
  simp only [Real.exp_add, Real.exp_sub, Real.exp_neg]
  field_simp
  ring

/-- At s = 0 the closed formula gives the film the share 1/(1 + r) of the water, which is its share at equal pressures. -/
theorem initial_film_water_share_eq_equal_pressure_share (r : ℝ) (hr : 0 < r) :
    exp (-0) * (1 / (1 + r) + log ((1 + r * exp 0) / (1 + r)) / r) = 1 / (1 + r) := by
  norm_num

end WaterExchangeBetweenADieAttach
